import Mathlib

/-!
# Elastic energy and stationary free energy of a void in a closed metal grain

A metal grain with a fixed number of atoms is under uniform hydrostatic tension and contains one empty spherical void of radius R. Metal and surroundings respond linearly, and the surface energy γ per area is constant and isotropic.

q is the tension, Vm the stress-free volume of the metal and Km its bulk modulus. Mm is the confinement stiffness: the tension q reduces the space enclosed by the surroundings by Vm·q/Mm. The effective modulus is B = Km·Mm/(Km + Mm).

x = R/R⁎ is the scaled void radius, with R⁎ = (γ·Vm/(2πB))^(1/4). Free energies of the void are relative to the grain without a void, in units of 4πγR⁎². The tension before the void forms is σ₀, and s = σ₀/σ_min with σ_min = 8γ/(3R⁎). At a stationary radius, s = (x⁴ + 3)/(4x).
-/

open Real

namespace ElasticEnergyAndStationaryFreeEnergy

/-- The elastic energies stored in the metal and in the surroundings at tension q add up to Vm·q²/(2B), with the effective modulus B = Km·Mm/(Km + Mm). -/
theorem elastic_energy_of_metal_and_surroundings_eq_effective_modulus_form (q Vm Km Mm : ℝ) (hq : 0 < q) (hVm : 0 < Vm) (hKm : 0 < Km) (hMm : 0 < Mm) :
    Vm * q ^ 2 / (2 * Km) + Vm * q ^ 2 / (2 * Mm) = Vm * q ^ 2 / (2 * (Km * Mm / (Km + Mm))) := by
  field_simp
  ring

/-- With s = (x⁴ + 3)/(4x), the value at a stationary radius, the scaled free energy of the void x² − 8s·x³/9 + x⁶/9 equals x²(3 − x⁴)/9. -/
theorem scaled_void_free_energy_at_stationary_radius (x : ℝ) (hx : 0 < x) :
    x ^ 2 - 8 * ((x ^ 4 + 3) / (4 * x)) * x ^ 3 / 9 + x ^ 6 / 9 = x ^ 2 * (3 - x ^ 4) / 9 := by
  field_simp
  ring

end ElasticEnergyAndStationaryFreeEnergy
